import Mathlib

/-!
# Mass balance at the freezing fronts of a molten stripe

A molten stripe of thin film freezes from both edges toward its centre by two vertical fronts. The liquid stays level, new solid takes the liquid's height and stays fixed, densities are constant, and mass is conserved.

Here rl is the liquid density and q = 1 − (solid density)/rl is the density contrast, so the solid density is rl·(1 − q). Both theorems take q > 0 (expansion on freezing). The front's inward speed is vq. The depth-averaged liquid velocity at the front, counted positive outward, is −q·vq.

In a discrete version, half the stripe is divided into equal slices, of which n are still liquid (n is a real number in the theorem). The outermost liquid slice freezes at height Hₙ and the rest levels out at Hₙ₋₁, with mass balance rl·(n − 1)·Hₙ₋₁ = (rl·n − rl·(1 − q))·Hₙ.
-/

open Real

namespace MassBalanceAtTheFreezingFronts

/-- With liquid velocity −q·vq at the front, the liquid mass flux in the frame of the front, rl·(−q·vq + vq), equals the solid mass flux rl·(1 − q)·vq. -/
theorem liquid_velocity_balances_mass_flux_at_front (vq rl q : ℝ) (hvq : 0 < vq) (hrl : 0 < rl) (hq : 0 < q) :
    rl * ((-q) * vq + vq) = rl * (1 - q) * vq := by
  ring

/-- For n ≠ 1, the ratio of liquid heights after and before one slice freezes, given by the mass balance as (rl·n − rl·(1 − q))/(rl·(n − 1)), equals 1 + q/(n − 1). -/
theorem slice_height_ratio_eq_one_add_contrast_div_remaining_slices (rl q n : ℝ) (hrl : 0 < rl) (hq : 0 < q) (hn : 0 < n) (hne : rl * (n - 1) ≠ 0)
    (hne1 : n - 1 ≠ 0) :
    (rl * n - rl * (1 - q)) / (rl * (n - 1)) = 1 + q / (n - 1) := by
  field_simp
  ring

end MassBalanceAtTheFreezingFronts
